import Mathlib

/-!
# Subthreshold Leakage of Two Channel Segments in Series

The n-type channel of a split-gate memory cell consists of two segments in series between source and drain. Both are subthreshold: their electrostatic potential does not depend on the electron quasi-Fermi potential V. Electrons are nondegenerate and move by drift and diffusion. V is zero at the source, V_m at the junction of the segments and V_D > 0 at the drain.

i1 and i2 are the currents that the segment next to the source and the segment next to the drain would each carry alone, with the full bias V_D across it. With the thermal voltage kT/q, u = exp(−V_D/(kT/q)) is the Boltzmann factor at the drain, and um = exp(−V_m/(kT/q)) is the one at the junction.
-/

open Real

namespace SubthresholdLeakageOfTwoChannelSegments

/-- If the Boltzmann factor at the junction is um = (i1 + i2·u)/(i1 + i2), the current through the segment next to the source, i1·(1 − um)/(1 − u), equals i1·i2/(i1 + i2). -/
theorem source_segment_current_eq_product_over_sum (i1 i2 u um : ℝ) (hi1 : 0 < i1) (hi2 : 0 < i2) (hu : 0 < u) (hne : 1 - u ≠ 0)
    (eum : um = (i1 + i2 * u) / (i1 + i2)) :
    i1 * (1 - um) / (1 - u) = i1 * i2 / (i1 + i2) := by
  subst eum
  field_simp
  ring

/-- With the same Boltzmann factor um at the junction, the current through the segment next to the drain, i2·(um − u)/(1 − u), equals i1·i2/(i1 + i2). -/
theorem drain_segment_current_eq_product_over_sum (i1 i2 u um : ℝ) (hi1 : 0 < i1) (hi2 : 0 < i2) (hu : 0 < u) (hne : 1 - u ≠ 0)
    (eum : um = (i1 + i2 * u) / (i1 + i2)) :
    i2 * (um - u) / (1 - u) = i1 * i2 / (i1 + i2) := by
  subst eum
  field_simp
  ring

end SubthresholdLeakageOfTwoChannelSegments
